import Mathlib

/-!
# Scaled particle theory of a cavity in a liquid: a derivative, the exclusion volume and thermal expansion

A hard-sphere solute of diameter yy·sg sits in a solvent of core diameter sg and packing fraction et; yy is the diameter ratio. Solvent centres are excluded from a sphere of radius sg(1 + yy)/2, which in the pure solvent holds et(1 + yy)³ centres on average. The cavity work divided by kT is minus the logarithm of the probability that this sphere is empty. Neglecting configurations with two or more centres inside, which can occur for yy > 0, gives −ln[1 − et(1 + yy)³].

With sg independent of temperature, the packing fraction is proportional to the density, so the thermal expansion coefficient is minus its temperature derivative at constant pressure, divided by the packing fraction. As an example, etaC = e1/(1 + aa·Ts²) is a packing fraction depending on a temperature variable Ts, with positive constants e1 and aa; alC denotes 2·aa·Ts/(1 + aa·Ts²).
-/

open Real

namespace ScaledParticleTheoryOfACavity

/-- For positive et and yy with 1 − et(1 + yy)³ ≠ 0, the derivative of −ln[1 − et(1 + yy)³] with respect to the diameter ratio yy, at fixed packing fraction et, is 3·et(1 + yy)²/[1 − et(1 + yy)³]. -/
theorem deriv_neg_log_one_sub_mean_occupancy (et yy : ℝ) (het : 0 < et) (hyy : 0 < yy) (hne : 1 - et * (1 + yy) ^ 3 ≠ 0) :
    deriv (fun yy ↦ -log (1 - et * (1 + yy) ^ 3)) yy = 3 * et * (1 + yy) ^ 2 / (1 - et * (1 + yy) ^ 3) := by
  have hder : HasDerivAt (fun yy ↦ -log (1 - et * (1 + yy) ^ 3)) _ yy :=
    ((((((hasDerivAt_id' _).const_add 1).fun_pow 3).const_mul et).const_sub 1).log hne).fun_neg
  rw [hder.deriv]
  ring

/-- The volume of the exclusion sphere exceeds the volume of the solute sphere by the solvent core volume π·sg³/6 times 1 + 3·yy + 3·yy². -/
theorem exclusion_volume_sub_solute_volume (yy sg : ℝ) (hyy : 0 < yy) (hsg : 0 < sg) :
    4 * π / 3 * (sg * (1 + yy) / 2) ^ 3 - π * (sg * yy) ^ 3 / 6 = π * sg ^ 3 / 6 * (1 + 3 * yy + 3 * yy ^ 2) := by
  ring

/-- For the example packing fraction etaC = e1/(1 + aa·Ts²) and Ts > 0, the thermal expansion coefficient −(d etaC/d Ts)/etaC equals alC = 2·aa·Ts/(1 + aa·Ts²). -/
theorem expansion_coefficient_of_example_packing_fraction (e1 Ts aa alC etaC : ℝ) (he1 : 0 < e1) (hTs : 0 < Ts) (haa : 0 < aa)
    (ealC : alC = 2 * aa * Ts / (1 + aa * Ts ^ 2)) (eetaC : etaC = e1 / (1 + aa * Ts ^ 2)) :
    (-deriv (fun Ts ↦ e1 / (1 + aa * Ts ^ 2)) Ts) / etaC = alC := by
  subst eetaC ealC
  have hder : HasDerivAt (fun Ts ↦ e1 / (1 + aa * Ts ^ 2)) _ Ts :=
    (hasDerivAt_const _ e1).fun_div ((((hasDerivAt_id' _).fun_pow 2).const_mul aa).const_add 1) (by positivity)
  rw [hder.deriv]
  field_simp
  ring

end ScaledParticleTheoryOfACavity
